import Mathlib

/-!
# Magnetic tunnel junction shunted by a sidewall residue

A magnetic tunnel junction is a pillar of diameter D1 with a barrier of thickness t1 and parallel-state resistance-area product r1. Its intact resistances are R_P = 4·r1/(π·D1²) in the parallel state and (1 + T)·R_P in the antiparallel state, so T is the intact tunnel magnetoresistance (TMR), written as a fraction. A residue of resistivity s1 and radial thickness d1 coats the sidewall and bridges the barrier. It is treated as an ohmic resistor R_s in parallel with the junction, the same in both magnetic states, and g = R_P/R_s is the shunt ratio. In the straight-flow approximation, current runs uniformly along a thin shell of length t1 and cross-section π·D1·d1, giving R_s = s1·t1/(π·D1·d1). All quantities are positive.
-/

open Real

namespace MagneticTunnelJunctionShuntedByA

/-- In units of R_P, the shunted junction has resistance (1 + T)/(1 + (1 + T)·g) in the antiparallel state and 1/(1 + g) in the parallel state. Their ratio minus one, the measured TMR, equals T/(1 + (1 + T)·g). -/
theorem tmr_with_parallel_shunt (T g : ℝ) (hT : 0 < T) (hg : 0 < g) :
    (1 + T) / (1 + (1 + T) * g) / (1 / (1 + g)) - 1 = T / (1 + (1 + T) * g) := by
  field_simp
  ring

/-- The intact parallel-state resistance divided by the straight-flow resistance of the thin residue shell equals 4·r1·d1/(s1·t1·D1). -/
theorem shunt_ratio_for_straight_flow (r1 d1 t1 D1 s1 : ℝ) (hr1 : 0 < r1) (hd1 : 0 < d1) (ht1 : 0 < t1) (hD1 : 0 < D1)
    (hs1 : 0 < s1) :
    4 * r1 / (π * D1 ^ 2) / (s1 * t1 / (π * D1 * d1)) = 4 * r1 * d1 / (s1 * t1 * D1) := by
  field_simp

/-- The annular cross-section of a residue of thickness d1 around a pillar of diameter D1 equals the thin-shell value π·D1·d1 times the factor 1 + d1/D1. -/
theorem annular_cross_section_eq_thin_shell_mul_curvature_factor (d1 D1 : ℝ) (hd1 : 0 < d1) (hD1 : 0 < D1) :
    π * ((D1 / 2 + d1) ^ 2 - (D1 / 2) ^ 2) = π * D1 * d1 * (1 + d1 / D1) := by
  field_simp
  ring

end MagneticTunnelJunctionShuntedByA
